import Mathlib

/-!
# Kerr effect in a silicon ring on a (001) wafer

A silicon ring in the (001) plane carries one travelling wave with a radial electric field. The Kerr response is instantaneous, lossless, confined to the core and treated to first order.

The wave has angular frequency w0 and power pw; n0 is the core's refractive index, ee the vacuum permittivity and cc the speed of light. X is the effective third-order susceptibility at a given azimuth: the polarisation along a real field E(t) is ee·X·E(t)³. The Kerr index is 3X/(4·n0²·ee·cc). s4 is the integral of the fourth power of the mode's field amplitude over the core, and the effective area is 4pw²/(n0²·ee²·cc²·s4). A uniform plane-wave field has amplitude fa and covers the area ar.

The anisotropy ratio is r = 3χ₁₁₂₂/χ₁₁₁₁. Relative to its [100] value, the Kerr index is (1 + r)/2 along [110] and (3 + r)/4 on average over the ring.
-/

open Real

namespace KerrEffectInASiliconRing

/-- The first-order Kerr change of the propagation constant, written with the field integral s4, equals w0/cc times the Kerr index times the power, divided by the effective area. -/
theorem propagation_shift_eq_kerr_index_form (X n0 w0 pw ee cc s4 : ℝ) (hX : 0 < X) (hn0 : 0 < n0) (hw0 : 0 < w0) (hpw : 0 < pw)
    (hee : 0 < ee) (hcc : 0 < cc) (hs4 : 0 < s4) :
    w0 / (4 * pw) * 3 / 4 * ee * X * s4 = w0 / cc * (3 * X / (4 * n0 ^ 2 * ee * cc)) * pw / (4 * pw ^ 2 / (n0 ^ 2 * ee ^ 2 * cc ^ 2 * s4)) := by
  field_simp

/-- For a uniform plane-wave field over an area ar, the effective area equals ar. -/
theorem effective_area_of_uniform_field (n0 ee cc fa ar : ℝ) (hn0 : 0 < n0) (hee : 0 < ee) (hcc : 0 < cc) (hfa : 0 < fa)
    (har : 0 < ar) :
    4 * (n0 * ee * cc * fa ^ 2 * ar / 2) ^ 2 / (n0 ^ 2 * ee ^ 2 * cc ^ 2 * fa ^ 4 * ar) = ar := by
  field_simp
  ring

/-- The relative error made by using the [110] Kerr index in place of the ring average is (r − 1)/(3 + r). -/
theorem relative_error_of_110_value (r : ℝ) (hr : 0 < r) :
    (1 + r) / 2 / ((3 + r) / 4) - 1 = (r - 1) / (3 + r) := by
  field_simp
  ring

/-- The relative error made by using the [100] Kerr index in place of the ring average is −(r − 1)/(3 + r). -/
theorem relative_error_of_100_value (r : ℝ) (hr : 0 < r) :
    1 / ((3 + r) / 4) - 1 = (-(r - 1)) / (3 + r) := by
  field_simp
  ring

end KerrEffectInASiliconRing
